import Mathlib

/-!
# Metal weight and d-level offset at the valence edge of an O–Cu–O unit

A linear O–Cu–O unit models the Cu–O part of the valence edge of CuAlO₂. In a one-electron description with orthonormal orbitals, the Cu 3d orbital along the axis couples to one normalised combination of the two O 2p orbitals that point along the axis. The antibonding state of this two-level problem is the valence edge.

delta is the energy of the d level minus that of the O 2p level, and can have either sign. v > 0 is the magnitude of the coupling between the d orbital and the oxygen combination. The other quantities enter by their two-level formulas: s = √(delta² + 4v²) is the energy separation of the two coupled levels, r = (delta + s)/2 is the energy of the valence edge minus that of the O 2p level, and wd = (1 + delta/s)/2 is the weight of the d orbital in the edge state.
-/

open Real

namespace MetalWeightAndDLevelOffset

/-- The weight of the d orbital in the valence-edge state equals r²/(r² + v²), where r is the height of the edge above the O 2p level and v is the coupling strength. -/
theorem metal_weight_from_edge_rise_and_coupling (v delta s r wd : ℝ) (hv : 0 < v) (hne : s ≠ 0) (hne1 : r ^ 2 + v ^ 2 ≠ 0)
    (es : s = √(delta ^ 2 + 4 * v ^ 2)) (er : r = (delta + s) / 2)
    (ewd : wd = (1 + delta / s) / 2) :
    r ^ 2 / (r ^ 2 + v ^ 2) = wd := by
  subst ewd er es
  grind

/-- The offset of the d level from the O 2p level equals r(2wd − 1)/wd, where r is the height of the valence edge above the O 2p level and wd is the metal weight of the edge state. -/
theorem level_offset_from_edge_rise_and_metal_weight (v delta s r wd : ℝ) (hv : 0 < v) (hne : s ≠ 0) (hne1 : wd ≠ 0)
    (es : s = √(delta ^ 2 + 4 * v ^ 2)) (er : r = (delta + s) / 2)
    (ewd : wd = (1 + delta / s) / 2) :
    r * (2 * wd - 1) / wd = delta := by
  subst ewd er es
  grind

end MetalWeightAndDLevelOffset
